import Mathlib

/-!
# Net Brillouin gain with two-photon and free-carrier loss

A pump and a weak Stokes wave travel in the same guided mode. The local pump power is pw. Per unit length and relative to its own power, the Stokes wave gains GG·pw by Brillouin amplification and loses aa (linear loss), 2·be·pw (two-photon absorption) and cc·pw² (absorption by free carriers that the pump creates). The coefficients GG, be and cc do not depend on pw. The difference GG − 2·be is written mm, so the net Stokes gain per length is mm·pw − aa − cc·pw². The pump itself has the loss coefficient aa + be·pw + cc·pw², and pw times this coefficient is the pump power lost per length, with the weak Stokes wave neglected.
-/

open Real

namespace NetBrillouinGainWithTwoPhoton

/-- The net Stokes gain per length equals mm²/(4·cc) − aa, minus cc times the square of the difference between the pump power and mm/(2·cc). -/
theorem net_gain_complete_square (pw aa cc mm : ℝ) (hpw : 0 < pw) (haa : 0 < aa) (hcc : 0 < cc) (hmm : 0 < mm) :
    mm * pw - aa - cc * pw ^ 2 = mm ^ 2 / (4 * cc) - aa - cc * (pw - mm / (2 * cc)) ^ 2 := by
  field_simp
  ring

/-- The net Stokes gain per length, divided by the pump power lost per length, equals GG − be over the pump's loss coefficient, minus the reciprocal of the pump power. -/
theorem net_gain_per_pump_power_lost (pw aa be cc GG : ℝ) (hpw : 0 < pw) (haa : 0 < aa) (hbe : 0 < be) (hcc : 0 < cc)
    (hGG : 0 < GG) :
    ((GG - 2 * be) * pw - aa - cc * pw ^ 2) / (pw * (aa + be * pw + cc * pw ^ 2)) = (GG - be) / (aa + be * pw + cc * pw ^ 2) - 1 / pw := by
  field_simp
  ring

/-- The reciprocal of the pump power lost per length splits into a term in 1/pw and two terms with the pump's loss coefficient in the denominator, all divided by the linear loss aa. -/
theorem inverse_pump_loss_partial_fractions (pw aa be cc : ℝ) (hpw : 0 < pw) (haa : 0 < aa) (hbe : 0 < be) (hcc : 0 < cc) :
    1 / (pw * (aa + be * pw + cc * pw ^ 2)) = (1 / pw - (2 * cc * pw + be) / (2 * (aa + be * pw + cc * pw ^ 2)) - be / (2 * (aa + be * pw + cc * pw ^ 2))) / aa := by
  field_simp
  ring

end NetBrillouinGainWithTwoPhoton
